import Mathlib

/-!
# Ambipolar diffusion of a base MOH in a porous layer

A dilute, fully dissociated base MOH diffuses into an uncharged porous layer on a blocking substrate. The constant diffusion coefficients of M⁺ and OH⁻ are a and b. Under electroneutrality and zero current, both Nernst–Planck fluxes have the ambipolar diffusion coefficient Ds = 2ab/(a+b). Both bs and bb denote the relative difference β = (b−a)/(a+b).

Without electroneutrality, a small sinusoidal disturbance of wavenumber k about a uniform state has the decay rates (a+b)(1+2·sq±Q)/(4λ²). Here λ is the Debye length, sq = k²λ², and Q = √(1+4β²·sq·(1+sq)).

In an electroneutral layer carrying fixed negative charges of concentration Xf, the hydroxide concentration is cc and the cation concentration is cc+Xf, all per pore volume. The common diffusion coefficient is then DX = ab(2·cc+Xf)/den, with den = a(cc+Xf)+b·cc.
-/

open Real

namespace AmbipolarDiffusionOfABaseMoh

/-- The cation's diffusion coefficient multiplied by 1 + β equals the ambipolar coefficient. -/
theorem cation_coefficient_mul_one_add_beta_eq_ambipolar (a b Ds bs : ℝ) (ha : 0 < a) (hb : 0 < b) (eDs : Ds = 2 * a * b / (a + b))
    (ebs : bs = (b - a) / (a + b)) :
    a * (1 + bs) = Ds := by
  subst ebs eDs
  field_simp
  ring

/-- The hydroxide's diffusion coefficient multiplied by 1 − β equals the ambipolar coefficient. -/
theorem hydroxide_coefficient_mul_one_sub_beta_eq_ambipolar (a b Ds bs : ℝ) (ha : 0 < a) (hb : 0 < b) (eDs : Ds = 2 * a * b / (a + b))
    (ebs : bs = (b - a) / (a + b)) :
    b * (1 - bs) = Ds := by
  subst ebs eDs
  field_simp
  ring

/-- The ambipolar coefficient is the arithmetic mean of the two ionic diffusion coefficients multiplied by 1 − β². -/
theorem ambipolar_eq_arithmetic_mean_mul_one_sub_beta_sq (a b Ds bs : ℝ) (ha : 0 < a) (hb : 0 < b) (eDs : Ds = 2 * a * b / (a + b))
    (ebs : bs = (b - a) / (a + b)) :
    (a + b) * (1 - bs ^ 2) / 2 = Ds := by
  subst ebs eDs
  field_simp
  ring

/-- The ambipolar coefficient is the harmonic mean of the two ionic diffusion coefficients. -/
theorem ambipolar_is_harmonic_mean (a b Ds : ℝ) (ha : 0 < a) (hb : 0 < b) (eDs : Ds = 2 * a * b / (a + b)) :
    1 / a + 1 / b = 2 / Ds := by
  subst eDs
  field_simp
  ring

/-- The ambipolar coefficient falls short of twice the cation's coefficient by the fraction a/(a+b). -/
theorem fractional_gap_to_twice_cation_coefficient (a b Ds : ℝ) (ha : 0 < a) (hb : 0 < b) (eDs : Ds = 2 * a * b / (a + b)) :
    (2 * a - Ds) / (2 * a) = a / (a + b) := by
  subst eDs
  field_simp
  ring

/-- At fixed hydroxide coefficient, the logarithmic sensitivity of the ambipolar coefficient to the cation's coefficient is b/(a+b). -/
theorem log_sensitivity_to_cation_coefficient (a b : ℝ) (ha : 0 < a) (hb : 0 < b) :
    a * deriv (fun a ↦ log (2 * a * b / (a + b))) a = b / (a + b) := by
  have hder : HasDerivAt (fun a ↦ log (2 * a * b / (a + b))) _ a :=
    ((((hasDerivAt_id' _).const_mul 2).mul_const b).fun_div ((hasDerivAt_id' _).add_const b) (by positivity)).log (by positivity)
  rw [hder.deriv]
  field_simp
  ring

/-- At fixed cation coefficient, the logarithmic sensitivity of the ambipolar coefficient to the hydroxide's coefficient is a/(a+b). -/
theorem log_sensitivity_to_hydroxide_coefficient (a b : ℝ) (ha : 0 < a) (hb : 0 < b) :
    b * deriv (fun b ↦ log (2 * a * b / (a + b))) b = a / (a + b) := by
  have hder : HasDerivAt (fun b ↦ log (2 * a * b / (a + b))) _ b :=
    (((hasDerivAt_id' _).const_mul (2 * a)).fun_div ((hasDerivAt_id' _).const_add a) (by positivity)).log (by positivity)
  rw [hder.deriv]
  field_simp
  ring

/-- The radicand Q² in the decay rates, minus (1 + 2β²·sq)², equals 4β²(1 − β²)·sq². -/
theorem decay_rate_radicand_sub_square (sq bb : ℝ) (hsq : 0 < sq) (hbb : 0 < bb) :
    1 + 4 * bb ^ 2 * sq * (1 + sq) - (1 + 2 * bb ^ 2 * sq) ^ 2 = 4 * bb ^ 2 * (1 - bb ^ 2) * sq ^ 2 := by
  ring

/-- The square (1 + 2β·sq)², minus the radicand Q² in the decay rates, equals 4β(1 − β)·sq. -/
theorem square_sub_decay_rate_radicand (sq bb : ℝ) (hsq : 0 < sq) (hbb : 0 < bb) :
    (1 + 2 * bb * sq) ^ 2 - 1 - 4 * bb ^ 2 * sq * (1 + sq) = 4 * bb * (1 - bb) * sq := by
  ring

/-- With fixed negative charges, the common diffusion coefficient minus twice the cation's coefficient equals a·(Xf·(b − 2a) − 2a·cc)/den. -/
theorem fixed_charge_coefficient_sub_twice_cation_coefficient (a b cc Xf den DX : ℝ) (ha : 0 < a) (hb : 0 < b) (hcc : 0 < cc) (hXf : 0 < Xf)
    (eden : den = a * (cc + Xf) + b * cc) (eDX : DX = a * b * (2 * cc + Xf) / den) :
    DX - 2 * a = a * (Xf * (b - 2 * a) - 2 * a * cc) / den := by
  subst eDX eden
  field_simp
  ring

end AmbipolarDiffusionOfABaseMoh
